import Mathlib

/-!
# Density cusp and potentials at the nucleus of a two-electron ion: Becke 88 exchange and a model density

Two electrons form a singlet with spherical density n around a point nucleus of charge Zs, as in Li⁺. Units are atomic; r is the distance from the nucleus.

Becke 88 exchange uses the gradient function g(x) = x²/(1+6·bs·x·arsinh x), with parameter bs (β) and reduced gradient x = 2^(1/3)|∇n|/n^(4/3). Its potential has the 1/r coefficient −2·bs·dg/dx, evaluated at the nucleus; gpS denotes the closed form of dg/dx.

The assumed model density is n = n₀(exp(−Zs·r)·cosh(ls·r))², with central value n₀ and screening parameter ls. The r² coefficient of n/n₀ is b = 2Zs²+ls². For ls < Zs and a Kohn–Sham potential vanishing at infinity, the orbital energy is ε = −(Zs−ls)²/2. Kohn–Sham inversion gives the Hartree-exchange-correlation potential at the nucleus as ε+3b/2−5Zs²/2. These expressions for the potentials, b and ε are taken as given.
-/

open Real

namespace DensityCuspAndPotentialsAtThe

/-- For x > 0 and bs > 0, the Becke 88 gradient function has the derivative dg/dx = x·[2 + 6·bs·x·(arsinh x − x/√(1+x²))]/(1 + 6·bs·x·arsinh x)². -/
theorem becke88_gradient_function_derivative (x bs gpS : ℝ) (hx : 0 < x) (hbs : 0 < bs) (hne : (1 + 6 * bs * x * arsinh x) ^ 2 ≠ 0)
    (hne1 : 1 + 6 * bs * x * arsinh x ≠ 0)
    (egpS : gpS = x * (2 + 6 * bs * x * (arsinh x - x / √(1 + x ^ 2))) / (1 + 6 * bs * x * arsinh x) ^ 2) :
    deriv (fun x ↦ x ^ 2 / (1 + 6 * bs * x * arsinh x)) x = gpS := by
  subst egpS
  have hder : HasDerivAt (fun x ↦ x ^ 2 / (1 + 6 * bs * x * arsinh x)) _ x :=
    ((hasDerivAt_id' _).fun_pow 2).fun_div ((((hasDerivAt_id' _).const_mul (6 * bs)).fun_mul (hasDerivAt_id' _).arsinh).const_add 1) hne1
  rw [hder.deriv]
  ring

/-- With the model's values ε = −(Zs − ls)²/2 and b = 2Zs² + ls², the expression ε + 3b/2 − 5Zs²/2 for the Hartree-exchange-correlation potential at the nucleus equals Zs·ls + ls². -/
theorem model_hxc_potential_expression_at_nucleus (Zs ls : ℝ) (hZs : 0 < Zs) (hls : 0 < ls) :
    (-(Zs - ls) ^ 2) / 2 + 3 * (2 * Zs ^ 2 + ls ^ 2) / 2 - 5 * Zs ^ 2 / 2 = Zs * ls + ls ^ 2 := by
  ring

end DensityCuspAndPotentialsAtThe
